import Mathlib

/-!
# Surface energy of an oxide island and its etching threshold in halide ALD

In halide atomic layer deposition, MXₙ + (n/2) H₂O → MO(n/2) + n HX, oxide growth requires an HX pressure below a threshold. Gases are ideal. An oxide island is modelled as an incompressible spherical cap on a rigid, flat, inert substrate, with constant isotropic energies per area and no line energy. Its radius of curvature is r, and cs is the cosine of its contact angle. The oxide's surface energy per area is gs; by Young's equation, interface energy minus bare substrate energy per area is −gs·cs. The oxide volume per formula unit is vs, kT is Boltzmann's constant times temperature, and n counts HX molecules per formula unit. With curvature u = 1/r, the island has activity exp(2·gs·vs·u/kT), so its HX threshold divided by that of a flat, closed film of unit activity is exp(−2·gs·vs·u/(n·kT)).
-/

open Real

namespace SurfaceEnergyOfAnOxideIsland

/-- For a cap with cs > 0, the curved area 2πr²(1 − cs) times gs plus the base area πr²(1 − cs²) times −gs·cs equals the surface energy 4πr²·gs of a full sphere times the shape factor (2 − 3·cs + cs³)/4. -/
theorem cap_excess_energy_eq_sphere_energy_mul_shape_factor (r gs cs : ℝ) (hr : 0 < r) (hgs : 0 < gs) (hcs : 0 < cs) :
    2 * π * r ^ 2 * (1 - cs) * gs - π * r ^ 2 * (1 - cs ^ 2) * gs * cs = 4 * π * r ^ 2 * gs * (2 - 3 * cs + cs ^ 3) / 4 := by
  ring

/-- The derivative of the island-to-film HX threshold ratio exp(−2·gs·vs·u/(n·kT)) with respect to the curvature u, taken at u = 0, is −2·gs·vs/(n·kT). -/
theorem threshold_ratio_slope_at_zero_curvature (gs vs kT n : ℝ) (hgs : 0 < gs) (hvs : 0 < vs) (hkT : 0 < kT) (hn : 0 < n) :
    deriv (fun u ↦ exp ((-2) * gs * vs * u / (n * kT))) 0 = (-2) * gs * vs / (n * kT) := by
  have hder : HasDerivAt (fun u ↦ exp ((-2) * gs * vs * u / (n * kT))) _ 0 :=
    (((hasDerivAt_id' _).const_mul ((-2) * gs * vs)).div_const (n * kT)).exp
  rw [hder.deriv]
  norm_num

end SurfaceEnergyOfAnOxideIsland
